import Mathlib

/-!
# Quasi-Fermi Gradient and Space Charge at a Semiconductor Junction

In a one-dimensional semiconductor diode with Boltzmann statistics and a single temperature, potentials are measured in units of k_BT/q. The first theorem takes an example: at scaled position s, the electrostatic potential is sin s, the electron quasi-Fermi potential is s² and the scaled electron density is exp(sin s − s²), with prefactor 1. The second theorem concerns the thin layer at an abrupt junction, where the quasi-Fermi potentials are taken as constant. There z is the electrostatic potential minus its value at neutrality, and n0 and S0 are the scaled electron and hole densities at neutrality, so that n0 − S0 is the scaled net doping (donors minus acceptors, all ionised).
-/

open Real

namespace QuasiFermiGradientAndSpaceCharge

/-- For the potential sin s and the electron quasi-Fermi potential s², the density gradient minus the density times the potential gradient equals minus the density times the quasi-Fermi potential gradient 2s. -/
theorem drift_diffusion_eq_quasi_fermi_gradient_example (s : ℝ) :
    deriv (fun s ↦ exp (sin s - s ^ 2)) s - exp (sin s - s ^ 2) * cos s = (-exp (sin s - s ^ 2)) * 2 * s := by
  have hder : HasDerivAt (fun s ↦ exp (sin s - s ^ 2)) _ s :=
    ((hasDerivAt_id' _).sin.fun_sub ((hasDerivAt_id' _).fun_pow 2)).exp
  rw [hder.deriv]
  ring

/-- At a potential z above the neutral value, the electron density minus the hole density minus the net doping equals n0(e^z − 1) + S0(1 − e^(−z)). -/
theorem charge_imbalance_about_neutral_potential (z n0 S0 : ℝ) (hn0 : 0 < n0) (hS0 : 0 < S0) :
    n0 * exp z - S0 * exp (-z) - (n0 - S0) = n0 * (exp z - 1) + S0 * (1 - exp (-z)) := by
  ring

end QuasiFermiGradientAndSpaceCharge
